import Mathlib

/-!
# Threshold shift from electron tunnelling into border traps of a gate dielectric

A dielectric film of thickness dd and permittivity ep = εᵣε₀ lies between a transistor channel and its gate. It holds uniformly distributed, initially empty traps that independently capture channel electrons by tunnelling, without emission. At depth x from the channel the capture rate is exp(−x/ll)/Tz, where ll = 1/(2κ), κ is the wavefunction's decay constant, and Tz is the capture time at the interface. The stress time is tt. In one variant the interface capture time grows as Tz·(1 + tt/aa), doubling at time aa.

A trapped sheet at depth x has charge −sg per area and distance gp from the gate; channel and gate are treated as conducting planes. In the sharp-front picture, traps are filled up to depth xa, and the threshold shift is dd·xa − xa²/2 times the trapped charge density's magnitude divided by ep.
-/

open Real

namespace ThresholdShiftFromElectronTunnellingInto

/-- The factor dd·xa − xa²/2 in the sharp-front threshold shift equals the term dd·xa, linear in the front depth, times the correction 1 − xa/(2·dd). -/
theorem sharp_front_shift_factorization (xa dd : ℝ) (hxa : 0 < xa) (hdd : 0 < dd) :
    dd * xa - xa ^ 2 / 2 = dd * xa * (1 - xa / (2 * dd)) := by
  field_simp

/-- If the induced charge sg is divided between channel and gate in proportion to their capacitances per area to the sheet, ep/x and ep/gp, the channel's share is sg·(1 − x/(x + gp)). -/
theorem channel_share_of_induced_charge (x sg ep gp : ℝ) (hx : 0 < x) (hsg : 0 < sg) (hep : 0 < ep) (hgp : 0 < gp) :
    sg / (ep / x + ep / gp) * (ep / x) = sg * (1 - x / (x + gp)) := by
  field_simp
  ring

/-- The charge sg·(1 − x/dd) induced on the channel, divided by the film's capacitance per area ep/dd, equals the voltage sg·(dd − x)/ep. -/
theorem threshold_shift_of_trapped_sheet (x dd sg ep : ℝ) (hx : 0 < x) (hdd : 0 < dd) (hsg : 0 < sg) (hep : 0 < ep) :
    sg * (1 - x / dd) / (ep / dd) = sg * (dd - x) / ep := by
  field_simp

/-- The time derivative of the occupancy f = 1 − exp(−(tt/Tz)·exp(−x/ll)) equals the capture rate exp(−x/ll)/Tz times the probability 1 − f that the trap is empty. -/
theorem occupancy_solves_capture_rate_equation (x ll tt Tz : ℝ) (hx : 0 < x) (hll : 0 < ll) (htt : 0 < tt) (hTz : 0 < Tz) :
    deriv (fun tt ↦ 1 - exp ((-(tt / Tz)) * exp ((-x) / ll))) tt = exp ((-x) / ll) / Tz * exp ((-(tt / Tz)) * exp ((-x) / ll)) := by
  have hder : HasDerivAt (fun tt ↦ 1 - exp ((-(tt / Tz)) * exp ((-x) / ll))) _ tt :=
    (((hasDerivAt_id' _).div_const Tz).fun_neg.mul_const (exp ((-x) / ll))).exp.const_sub 1
  rw [hder.deriv]
  ring

/-- With s = (aa/Tz)·ln(1 + tt/aa), the time derivative of the occupancy f = 1 − exp(−s·exp(−x/ll)) equals the time-dependent capture rate exp(−x/ll)/(Tz·(1 + tt/aa)) times 1 − f. -/
theorem occupancy_solves_rate_equation_with_linearly_growing_capture_time (x ll tt aa Tz : ℝ) (hx : 0 < x) (hll : 0 < ll) (htt : 0 < tt) (haa : 0 < aa)
    (hTz : 0 < Tz) :
    deriv (fun tt ↦ 1 - exp ((-(aa / Tz)) * log (1 + tt / aa) * exp ((-x) / ll))) tt = exp ((-x) / ll) / (Tz * (1 + tt / aa)) * exp ((-(aa / Tz)) * log (1 + tt / aa) * exp ((-x) / ll)) := by
  have hder : HasDerivAt (fun tt ↦ 1 - exp ((-(aa / Tz)) * log (1 + tt / aa) * exp ((-x) / ll))) _ tt :=
    ((((((hasDerivAt_id' _).div_const aa).const_add 1).log (by positivity)).const_mul (-(aa / Tz))).mul_const (exp ((-x) / ll))).exp.const_sub 1
  rw [hder.deriv]
  field_simp

end ThresholdShiftFromElectronTunnellingInto
